import Mathlib

/-!
# Biaxial strain and the free energy of a coherent alloy film

A cubic layer of a zinc-blende alloy A₁₋ₓBₓC is clamped to a substrate normal to [001]. Elasticity is linear, both in-plane strains equal ep, shear strains are zero, and the free top face sets the normal strain to −2·c12·ep/c11. The stiffnesses are c11 and c12. The biaxial modulus Y = c11 + c12 − 2·c12²/c11 is the elastic energy per volume divided by ep². For an isotropic solid, En is Young's modulus and nu the Poisson ratio.

In the alloy, x is the fraction of cation sites holding B, and xs is the composition whose relaxed lattice parameter a equals the substrate's in-plane one. The unstrained alloy is a regular solution with molar free energy of mixing g, interaction parameter w and r = RT. The strain coefficient is q = VYη², with molar volume V and constant η = d(ln a)/dx. The clamped layer has molar free energy phis.
-/

open Real

namespace BiaxialStrainAndTheFreeEnergy

/-- With the normal strain of a layer whose top face is free, the elastic energy density equals the biaxial modulus times the square of the in-plane strain. -/
theorem elastic_energy_density_of_biaxially_strained_layer (c11 c12 ep : ℝ) (hc11 : 0 < c11) (hc12 : 0 < c12) (hep : 0 < ep) :
    c11 * (2 * ep ^ 2 + ((-2) * c12 * ep / c11) ^ 2) / 2 + c12 * (ep ^ 2 + 2 * ep * ((-2) * c12 * ep / c11)) = (c11 + c12 - 2 * c12 ^ 2 / c11) * ep ^ 2 := by
  field_simp
  ring

/-- The biaxial modulus of the cubic layer equals (c11 − c12)(c11 + 2·c12)/c11. -/
theorem biaxial_modulus_factorization (c11 c12 : ℝ) (hc11 : 0 < c11) (hc12 : 0 < c12) :
    c11 + c12 - 2 * c12 ^ 2 / c11 = (c11 - c12) * (c11 + 2 * c12) / c11 := by
  field_simp
  ring

/-- With the stiffnesses of an isotropic solid, the biaxial modulus equals Young's modulus divided by one minus the Poisson ratio. -/
theorem biaxial_modulus_of_isotropic_solid (En nu : ℝ) (hEn : 0 < En) (hnu : 0 < nu) (hne : (1 + nu) * (1 - 2 * nu) ≠ 0)
    (hne1 : En * (1 - nu) / ((1 + nu) * (1 - 2 * nu)) ≠ 0) (hne2 : 1 - nu ≠ 0) :
    En * (1 - nu) / ((1 + nu) * (1 - 2 * nu)) + En * nu / ((1 + nu) * (1 - 2 * nu)) - 2 * (En * nu / ((1 + nu) * (1 - 2 * nu))) ^ 2 / (En * (1 - nu) / ((1 + nu) * (1 - 2 * nu))) = En / (1 - nu) := by
  grind

/-- The molar free energy of the clamped layer equals that of a regular solution with interaction parameter w − q, plus a linear function of the composition x. -/
theorem clamped_layer_free_energy_as_regular_solution_plus_linear_term (x xs w r q g phis : ℝ) (hx : 0 < x) (hxs : 0 < xs) (hw : 0 < w) (hr : 0 < r)
    (hq : 0 < q) (eg : g = w * x * (1 - x) + r * (x * log x + (1 - x) * log (1 - x)))
    (ephis : phis = g + q * (x - xs) ^ 2) :
    phis = (w - q) * x * (1 - x) + r * (x * log x + (1 - x) * log (1 - x)) + q * ((1 - 2 * xs) * x + xs ^ 2) := by
  subst ephis eg
  ring

end BiaxialStrainAndTheFreeEnergy
